import Mathlib

/-!
# Potential of a resistive shield wire beside a ramping aggressor

A uniform shield wire (resistance r per length, no inductance) lies between an aggressor whose potential rises at slope S and a floating victim. Per length, the shield has capacitance c to the aggressor, c_v to the victim and c_t in total; the victim has c_g to ground. The steady shield potential u at position x obeys u″ = −k, where k = rcS. L is the distance between ground connections, and rho = R/(rL). Either x=0 is ideally grounded and x=L is grounded through resistance R, or identical spans repeat with vias of resistance R at spacing L.

For ideal vias and large Laplace variable s (early times), the transform of the span-averaged potential is approximately cS/(c_t·s²) times the factor (1−w)/(1−m(1−w)). Here w = 2/(L√(r·c_t·s)), and m = c_v²/((c_v+c_g)c_t) measures the victim's feedback.
-/

open Real

namespace PotentialOfAResistiveShieldWire

/-- The profile u(x) = k(ℓx − x²/2) with ℓ = L(rho + 1/2)/(1 + rho) satisfies −u′(L)·rho·L = u(L). That is, the current leaving the shield at x = L times the grounding resistance R equals the potential there. -/
theorem profile_satisfies_resistive_ground_condition (L k rho : ℝ) (hL : 0 < L) (hk : 0 < k) (hrho : 0 < rho) :
    (-deriv (fun x ↦ k * (L * (rho + 1 / 2) / (1 + rho) * x - x ^ 2 / 2)) L) * rho * L = k * (L * (rho + 1 / 2) / (1 + rho) * L - L ^ 2 / 2) := by
  have hder : HasDerivAt (fun x ↦ k * (L * (rho + 1 / 2) / (1 + rho) * x - x ^ 2 / 2)) _ L :=
    (((hasDerivAt_id' _).const_mul (L * (rho + 1 / 2) / (1 + rho))).fun_sub (((hasDerivAt_id' _).fun_pow 2).div_const 2)).const_mul k
  rw [hder.deriv]
  field_simp
  ring

/-- In the periodic row of vias, the profile u(x) = k(x(L − x)/2 + rho·L²) takes the same value at the two ends of a span, x = 0 and x = L. -/
theorem via_row_profile_equal_at_span_ends (L k rho : ℝ) (hL : 0 < L) (hk : 0 < k) (hrho : 0 < rho) :
    k * (0 * (L - 0) / 2 + rho * L ^ 2) = k * (L * (L - L) / 2 + rho * L ^ 2) := by
  ring

/-- The profile u(x) = k(x(L − x)/2 + rho·L²) satisfies u′(0) − u′(L) = u(0)/(rho·L). Divided by r, this says that the currents reaching a via from its two adjacent spans add up to the current u(0)/R through it. -/
theorem via_row_profile_satisfies_current_balance (L k rho : ℝ) (hL : 0 < L) (hk : 0 < k) (hrho : 0 < rho) :
    deriv (fun x ↦ k * (x * (L - x) / 2 + rho * L ^ 2)) 0 - deriv (fun x ↦ k * (x * (L - x) / 2 + rho * L ^ 2)) L = k * (0 * (L - 0) / 2 + rho * L ^ 2) / (rho * L) := by
  have hder1 : HasDerivAt (fun x ↦ k * (x * (L - x) / 2 + rho * L ^ 2)) _ 0 :=
    ((((hasDerivAt_id' _).fun_mul ((hasDerivAt_id' _).const_sub L)).div_const 2).add_const (rho * L ^ 2)).const_mul k
  have hder2 : HasDerivAt (fun x ↦ k * (x * (L - x) / 2 + rho * L ^ 2)) _ L :=
    ((((hasDerivAt_id' _).fun_mul ((hasDerivAt_id' _).const_sub L)).div_const 2).add_const (rho * L ^ 2)).const_mul k
  rw [hder1.deriv, hder2.deriv]
  field_simp
  ring

/-- For positive m ≠ 1, the factor (1 − w)/(1 − m(1 − w)) in the early-time transform of the shield average has derivative −1/(1 − m)² with respect to w at w = 0. -/
theorem early_time_factor_derivative_at_zero (m : ℝ) (hm : 0 < m) (hne : 1 - m * (1 - 0) ≠ 0) (hne1 : (1 - m) ^ 2 ≠ 0) :
    deriv (fun w ↦ (1 - w) / (1 - m * (1 - w))) 0 = (-1) / (1 - m) ^ 2 := by
  have hder : HasDerivAt (fun w ↦ (1 - w) / (1 - m * (1 - w))) _ 0 :=
    ((hasDerivAt_id' _).const_sub 1).fun_div ((((hasDerivAt_id' _).const_sub 1).const_mul m).const_sub 1) (by positivity)
  rw [hder.deriv]
  ring

end PotentialOfAResistiveShieldWire
